import Mathlib

/-!
# Vapour flux from a phosphate source wafer to silicon with finite surface uptake

A porous source releases vapour at a sharp front, held at equilibrium density c_eq. The vapour diffuses steadily through a depleted skin of thickness x (diffusivity D_e) and a gas gap L (diffusivity D_g) to silicon, which takes it up at a rate k times the vapour density there. The front advances at dx/dt = J/n₀, with J the flux, n₀ the releasable density and x = 0 at time t = 0.

Scaled quantities: d = D_g/(kL); th = c_eq·D_g²·t/(n₀·D_e·L²) is time; zs = x·D_g/(D_e·L) is skin thickness, and z0 its value for d = 0; js = J·L/(c_eq·D_g) is flux.

For fresh sources (x = 0), qq is the flux at gap La divided by that at gap Lb. The added gap length D_g/k is then (Lb − qq·La)/(qq − 1).
-/

open Real

namespace VapourFluxFromAPhosphateSource

/-- The scaled skin thickness zs = −(1 + d) + √((1 + d)² + 2·th) grows with scaled time at the rate 1/(1 + d + zs). -/
theorem skin_thickness_satisfies_front_equation (d th zs : ℝ) (hd : 0 < d) (hth : 0 < th) (hne : 1 + d + zs ≠ 0)
    (ezs : zs = (-(1 + d)) + √((1 + d) ^ 2 + 2 * th)) :
    deriv (fun th ↦ (-(1 + d)) + √((1 + d) ^ 2 + 2 * th)) th = 1 / (1 + d + zs) := by
  subst ezs
  have hder : HasDerivAt (fun th ↦ (-(1 + d)) + √((1 + d) ^ 2 + 2 * th)) _ th :=
    ((((hasDerivAt_id' _).const_mul 2).const_add ((1 + d) ^ 2)).sqrt (by positivity)).const_add (-(1 + d))
  rw [hder.deriv]
  ring

/-- The derivative of the scaled skin thickness with respect to scaled time equals the scaled flux js = 1/√((1 + d)² + 2·th). -/
theorem skin_growth_rate_eq_scaled_flux (d th js : ℝ) (hd : 0 < d) (hth : 0 < th) (ejs : js = 1 / √((1 + d) ^ 2 + 2 * th)) :
    deriv (fun th ↦ (-(1 + d)) + √((1 + d) ^ 2 + 2 * th)) th = js := by
  subst ejs
  have hder : HasDerivAt (fun th ↦ (-(1 + d)) + √((1 + d) ^ 2 + 2 * th)) _ th :=
    ((((hasDerivAt_id' _).const_mul 2).const_add ((1 + d) ^ 2)).sqrt (by positivity)).const_add (-(1 + d))
  rw [hder.deriv]
  ring

/-- Two coefficients of d in the relative flux change at fixed time, −1/(1 + z0) from the added surface resistance and z0/(1 + z0)² from the thinner skin, add up to −1/(1 + 2·th). -/
theorem first_order_flux_correction_at_fixed_time (th z0 : ℝ) (hth : 0 < th) (hne : 1 + z0 ≠ 0) (hne1 : (1 + z0) ^ 2 ≠ 0)
    (ez0 : z0 = (-1) + √(1 + 2 * th)) :
    (-1) / (1 + z0) + z0 / (1 + z0) ^ 2 = (-1) / (1 + 2 * th) := by
  subst ez0
  grind

/-- At fixed gaps La and Lb, the derivative of the added gap length with respect to the flux ratio qq is −(Lb − La)/(qq − 1)². -/
theorem deriv_added_gap_length_wrt_flux_ratio (qq La Lb : ℝ) (hqq : 0 < qq) (hLa : 0 < La) (hLb : 0 < Lb) (hne : qq - 1 ≠ 0)
    (hne1 : (qq - 1) ^ 2 ≠ 0) :
    deriv (fun qq ↦ (Lb - qq * La) / (qq - 1)) qq = (-(Lb - La)) / (qq - 1) ^ 2 := by
  have hder : HasDerivAt (fun qq ↦ (Lb - qq * La) / (qq - 1)) _ qq :=
    (((hasDerivAt_id' _).mul_const La).const_sub Lb).fun_div ((hasDerivAt_id' _).sub_const 1) hne
  rw [hder.deriv]
  ring

end VapourFluxFromAPhosphateSource
